import Mathlib

/-!
# Exit time of a freely diffusing bead: continuum and hopping chain

An overdamped bead diffuses on a line with constant diffusion coefficient Ds and exits on first reaching distance bs from the centre of a harmonic trap. The theorems concern free diffusion, where the trap depth ε (in units of k_BT) is zero. With x the starting position measured from the centre, the continuum mean exit time is taken as τ(x) = (bs² − x²)/(2·Ds).

On a lattice of spacing hs, the free bead hops to each neighbour at rate gm = Ds/hs². The two-site model has hs = bs/2, mirror sites merged, site 0 at the centre and an absorber at site 2. Its rates are p = 2·gm·exp(−ε/8) for 0→1, q = gm·exp(ε/8) for 1→0 and r = gm·exp(−3ε/8) for 1→2. Its exit-time variance from the centre, divided by the squared mean, is taken as 1 − 2pr/(p + q + r)².
-/

open Real

namespace ExitTimeOfAFreelyDiffusing

/-- For x > 0, with X = x + bs the distance from the absorber at −bs and L = 2·bs the distance between the absorbers, X(L − X)/(2·Ds) equals the free mean exit time (bs² − x²)/(2·Ds). -/
theorem free_exit_time_measured_from_absorber (x Ds bs : ℝ) (hx : 0 < x) (hDs : 0 < Ds) (hbs : 0 < bs) :
    (x + bs) * (2 * bs - (x + bs)) / (2 * Ds) = (bs ^ 2 - x ^ 2) / (2 * Ds) := by
  ring

/-- For x > 0 and any spacing hs > 0, the quadratic τ(x) = (bs² − x²)/(2·Ds) satisfies the lattice backward equation (Ds/hs²)·[τ(x + hs) + τ(x − hs) − 2τ(x)] = −1 exactly. -/
theorem free_exit_time_solves_lattice_backward_equation (x Ds bs hs : ℝ) (hx : 0 < x) (hDs : 0 < Ds) (hbs : 0 < bs) (hhs : 0 < hs) :
    Ds / hs ^ 2 * (bs ^ 2 - (x + hs) ^ 2 + (bs ^ 2 - (x - hs) ^ 2) - 2 * (bs ^ 2 - x ^ 2)) / (2 * Ds) = -1 := by
  field_simp
  ring

/-- With the two-site rates at ε = 0, the expression 1 − 2pr/(p + q + r)² for the relative variance of the exit time from the centre equals 3/4 for every hopping rate gm > 0. -/
theorem two_site_free_relative_variance_eq_three_quarters (gm : ℝ) (hgm : 0 < gm) :
    1 - 2 * (2 * gm * exp ((-0) / 8)) * (gm * exp ((-3) * 0 / 8)) / (2 * gm * exp ((-0) / 8) + gm * exp (0 / 8) + gm * exp ((-3) * 0 / 8)) ^ 2 = 3 / 4 := by
  field_simp
  ring

end ExitTimeOfAFreelyDiffusing
